import Mathlib

/-!
# Ambipolar diffusion of oxygen vacancies with and without local neutrality

Oxygen vacancies (charge +2e) and electrons move along x with constant diffusion coefficients Dv and De, at uniform permittivity ε and temperature T. The vacancy density is cv, cp = ∂cv/∂x, and gpsi = ∂ψ/∂x, where ψ is the electrostatic potential times e/(k_BT). Under local neutrality (electron density 2·cv), the Nernst–Planck fluxes are −Dv(cp+2·cv·gpsi) for vacancies and −De(2·cp−2·cv·gpsi) for electrons.

With Poisson's equation instead and infinitely fast electrons, a small modulation of wavenumber k about vacancy density c₀ relaxes with diffusion coefficient D(k) = Dv(1+2/(1+sg)). Here sg = k²·ll², and ll = √(εk_BT/(2e²c₀)) is the electron screening length.

A film of thickness Lf touches an oxygen and electron reservoir at x=0; its face x=Lf is blocking and field-free. U(x) is the time integral of the local vacancy deficit, divided by the small, uniform initial deficit.
-/

open Real

namespace AmbipolarDiffusionOfOxygenVacanciesWith

/-- Under local neutrality, the potential gradient gpsi = (De − Dv)/(De + 2·Dv) · cp/cv makes the electron flux twice the vacancy flux, so no net electric current flows. -/
theorem ambipolar_potential_gradient_gives_zero_current (Dv De cv cp gpsi : ℝ) (hDv : 0 < Dv) (hDe : 0 < De) (hcv : 0 < cv) (hcp : 0 < cp)
    (egpsi : gpsi = (De - Dv) / (De + 2 * Dv) * cp / cv) :
    2 * ((-Dv) * (cp + 2 * cv * gpsi)) = (-De) * (2 * cp - 2 * cv * gpsi) := by
  subst egpsi
  field_simp
  ring

/-- With the potential gradient gpsi = (De − Dv)/(De + 2·Dv) · cp/cv, the vacancy flux takes the form of Fick's law with the coefficient 3·Dv·De/(De + 2·Dv). -/
theorem vacancy_flux_is_fickian_with_ambipolar_coefficient (Dv De cv cp gpsi : ℝ) (hDv : 0 < Dv) (hDe : 0 < De) (hcv : 0 < cv) (hcp : 0 < cp)
    (egpsi : gpsi = (De - Dv) / (De + 2 * Dv) * cp / cv) :
    (-Dv) * (cp + 2 * cv * gpsi) = (-3) * Dv * De / (De + 2 * Dv) * cp := by
  subst egpsi
  field_simp
  ring

/-- The enhancement factor D(k)/Dv = 1 + 2/(1 + sg) equals 3 times the sum of the first-order expression 1 − 2·sg/3 and the remainder 2·sg²/(3(1 + sg)). -/
theorem enhancement_factor_first_order_with_exact_remainder (sg : ℝ) (hsg : 0 < sg) :
    1 + 2 / (1 + sg) = 3 * (1 - 2 * sg / 3 + 2 * sg ^ 2 / (3 * (1 + sg))) := by
  field_simp
  ring

/-- The fraction by which D(k) falls below the neutral value 3·Dv is (2/3)·sg/(1 + sg). -/
theorem fractional_reduction_of_diffusion_coefficient (sg : ℝ) (hsg : 0 < sg) :
    1 - (1 + 2 / (1 + sg)) / 3 = 2 / 3 * sg / (1 + sg) := by
  field_simp
  ring

/-- The closed-form expression for the time-integrated deficit, U(x) = x(2·Lf − x)/(6·Dv) + (2·ll²/(9·Dv))·[1 − cosh(√3(Lf − x)/ll)/cosh(√3·Lf/ll)], vanishes at the reservoir face x = 0. -/
theorem integrated_deficit_vanishes_at_reservoir (ll Lf Dv : ℝ) (hll : 0 < ll) (hLf : 0 < Lf) (hDv : 0 < Dv) :
    0 * (2 * Lf - 0) / (2 * Dv) / 3 + 2 * ll ^ 2 / (9 * Dv) * (1 - cosh (√3 * (Lf - 0) / ll) / cosh (√3 * Lf / ll)) = 0 := by
  field_simp
  ring

/-- The same expression for U(x) has zero derivative with respect to x at the blocking face x = Lf. -/
theorem integrated_deficit_has_zero_slope_at_blocking_face (ll Lf Dv : ℝ) (hll : 0 < ll) (hLf : 0 < Lf) (hDv : 0 < Dv) :
    deriv (fun x ↦ x * (2 * Lf - x) / (2 * Dv) / 3 + 2 * ll ^ 2 / (9 * Dv) * (1 - cosh (√3 * (Lf - x) / ll) / cosh (√3 * Lf / ll))) Lf = 0 := by
  have hder : HasDerivAt (fun x ↦ x * (2 * Lf - x) / (2 * Dv) / 3 + 2 * ll ^ 2 / (9 * Dv) * (1 - cosh (√3 * (Lf - x) / ll) / cosh (√3 * Lf / ll))) _ Lf :=
    ((((hasDerivAt_id' _).fun_mul ((hasDerivAt_id' _).const_sub (2 * Lf))).div_const (2 * Dv)).div_const 3).fun_add (((((((hasDerivAt_id' _).const_sub Lf).const_mul (√3)).div_const ll).cosh.div_const (cosh (√3 * Lf / ll))).const_sub 1).const_mul (2 * ll ^ 2 / (9 * Dv)))
  rw [hder.deriv]
  simp only [Real.sinh_eq, Real.cosh_eq, Real.tanh_eq_sinh_div_cosh]
  field_simp
  ring

end AmbipolarDiffusionOfOxygenVacanciesWith
